import Mathlib

/-!
# Mean tunnelling time of an ideal flat-histogram walk

In multimagnetical sampling of the Ising model, the histogram of the magnetisation is flattened. Ideally, tunnelling from one magnetisation peak to the other is then a random walk across Nw steps, hopping with probability p each way. The mean time t(n) from step n to step Nw obeys p·(t(n+1) − 2t(n) + t(n−1)) = −1, with reflection at the start, t(−1) = t(0), and t(Nw) = 0. The theorems check the expression t(n) = [Nw(Nw+1) − n(n+1)]/(2p) against the recurrence and the reflection condition. The symbol tn stands for this expression at n; its values at other steps are written out. The variables n, Nw and p are taken as positive real numbers.
-/

open Real

namespace MeanTunnellingTimeOfAnIdeal

/-- For positive n, Nw and p, the mean-time expression t(n) = [Nw(Nw+1) − n(n+1)]/(2p) satisfies the random-walk recurrence p·(t(n+1) − 2t(n) + t(n−1)) = −1. -/
theorem mean_time_formula_satisfies_recurrence (n Nw p tn : ℝ) (hn : 0 < n) (hNw : 0 < Nw) (hp : 0 < p)
    (etn : tn = (Nw * (Nw + 1) - n * (n + 1)) / (2 * p)) :
    p * ((Nw * (Nw + 1) - (n + 1) * (n + 1 + 1)) / (2 * p) - 2 * tn + (Nw * (Nw + 1) - (n - 1) * (n - 1 + 1)) / (2 * p)) = -1 := by
  subst etn
  field_simp
  ring

/-- The mean-time expression takes the same value at n = −1 and at n = 0, which is the reflection condition t(−1) = t(0). -/
theorem mean_time_formula_satisfies_reflection (Nw p : ℝ) (hNw : 0 < Nw) (hp : 0 < p) :
    (Nw * (Nw + 1) - (-1) * ((-1) + 1)) / (2 * p) = (Nw * (Nw + 1) - 0 * (0 + 1)) / (2 * p) := by
  ring

end MeanTunnellingTimeOfAnIdeal
